import Mathlib

/-!
# Silica loss in wet hydrogen: the humidity of minimum silicon vapour pressure

Solid silica equilibrates with an ideal hydrogen–steam mixture at fixed temperature through SiO₂ + H₂ = SiO + H₂O (equilibrium constant A1) and SiO₂ + 2H₂O = Si(OH)₄ (constant A2). Partial pressures, divided by the standard pressure, are hh (H₂), w (steam), ss = A1·hh/w (SiO) and tt = A2·w² (Si(OH)₄). The total silicon pressure is P = ss + tt. At fixed hh its minimum P* lies at w* = (A1·hh/(2·A2))^(1/3), and uu = w/w*. Ptot is hh + w. A3 is the equilibrium constant of an optional third reaction, SiO₂ + H₂O = SiO(OH)₂.

In the grand canonical description, each reduced pressure is a temperature-dependent factor (fh, fw, fs, ft for H₂, H₂O, SiO, Si(OH)₄) times one absolute activity per atom: zO for oxygen, zH for hydrogen, sig/zO² for silicon. Here sig = exp(g/RT), with g silica's molar Gibbs energy.
-/

open Real

namespace SilicaLossInWetHydrogenThe

/-- At fixed hydrogen pressure, the derivative of the total silicon pressure A1·hh/w + A2·w² with respect to the steam pressure w is 2·A2·(w³ − A1·hh/(2·A2))/w². -/
theorem silicon_pressure_deriv_at_fixed_hydrogen (w hh A1 A2 : ℝ) (hw : 0 < w) (hhh : 0 < hh) (hA1 : 0 < A1) (hA2 : 0 < A2) :
    deriv (fun w ↦ A1 * hh / w + A2 * w ^ 2) w = 2 * A2 * (w ^ 3 - A1 * hh / (2 * A2)) / w ^ 2 := by
  have hder : HasDerivAt (fun w ↦ A1 * hh / w + A2 * w ^ 2) _ w :=
    ((hasDerivAt_const _ (A1 * hh)).fun_div (hasDerivAt_id' _) (by positivity)).fun_add (((hasDerivAt_id' _).fun_pow 2).const_mul A2)
  rw [hder.deriv]
  field_simp
  ring

/-- At fixed hydrogen pressure, the logarithmic slope w·d(ln P)/dw of the total silicon pressure equals 2 − 3y, where y = (A1·hh/w)/P is the share of SiO. -/
theorem silicon_pressure_log_slope_eq_two_sub_three_sio_share (w hh A1 A2 : ℝ) (hw : 0 < w) (hhh : 0 < hh) (hA1 : 0 < A1) (hA2 : 0 < A2) :
    w * deriv (fun w ↦ log (A1 * hh / w + A2 * w ^ 2)) w = 2 - 3 * (A1 * hh / w) / (A1 * hh / w + A2 * w ^ 2) := by
  have hder : HasDerivAt (fun w ↦ log (A1 * hh / w + A2 * w ^ 2)) _ w :=
    (((hasDerivAt_const _ (A1 * hh)).fun_div (hasDerivAt_id' _) (by positivity)).fun_add (((hasDerivAt_id' _).fun_pow 2).const_mul A2)).log (by positivity)
  rw [hder.deriv]
  field_simp
  ring

/-- For the SiO and Si(OH)₄ pressures ss and tt, the cube of their sum exceeds (27/4)·ss²·tt by (ss − 2·tt)²·(4·ss + tt)/4. -/
theorem cube_of_pressure_sum_sub_product_factorization (ss tt : ℝ) (hss : 0 < ss) (htt : 0 < tt) :
    (ss + tt) ^ 3 - 27 * ss ^ 2 * tt / 4 = (ss - 2 * tt) ^ 2 * (4 * ss + tt) / 4 := by
  ring

/-- With the pressures written in terms of atomic activities, the mass-action quotient ss·w/hh of the reaction forming SiO equals fs·fw·sig/fh, independent of zO and zH. -/
theorem sio_mass_action_quotient_from_activities (fh fw fs sig zO zH : ℝ) (hfh : 0 < fh) (hfw : 0 < fw) (hfs : 0 < fs) (hsig : 0 < sig)
    (hzO : 0 < zO) (hzH : 0 < zH) :
    fs * (sig / zO ^ 2) * zO * (fw * zH ^ 2 * zO) / (fh * zH ^ 2) = fs * fw * sig / fh := by
  field_simp

/-- With the pressures written in terms of atomic activities, the mass-action quotient tt/w² of the reaction forming Si(OH)₄ equals ft·sig/fw², independent of zO and zH. -/
theorem hydroxide_mass_action_quotient_from_activities (fw ft sig zO zH : ℝ) (hfw : 0 < fw) (hft : 0 < ft) (hsig : 0 < sig) (hzO : 0 < zO)
    (hzH : 0 < zH) :
    ft * (sig / zO ^ 2) * zO ^ 4 * zH ^ 4 / (fw * zH ^ 2 * zO) ^ 2 = ft * sig / fw ^ 2 := by
  field_simp

/-- The ratio of the equilibrium constants A1 = fs·fw·sig/fh and A2 = ft·sig/fw² is fs·fw³/(ft·fh), from which the silica factor sig has cancelled. -/
theorem equilibrium_constant_ratio_independent_of_silica_gibbs_energy (fh fw fs ft sig : ℝ) (hfh : 0 < fh) (hfw : 0 < fw) (hfs : 0 < fs) (hft : 0 < ft)
    (hsig : 0 < sig) :
    fs * fw * sig / fh / (ft * sig / fw ^ 2) = fs * fw ^ 3 / (ft * fh) := by
  field_simp

/-- For the equilibrium constants A1 = fs·fw·sig/fh and A2 = ft·sig/fw², the product A1²·A2 is fs²·ft·sig³/fh², from which the steam factor fw has cancelled. -/
theorem equilibrium_constant_product_independent_of_steam_factor (fh fw fs ft sig : ℝ) (hfh : 0 < fh) (hfw : 0 < fw) (hfs : 0 < fs) (hft : 0 < ft)
    (hsig : 0 < sig) :
    (fs * fw * sig / fh) ^ 2 * (ft * sig / fw ^ 2) = fs ^ 2 * ft * sig ^ 3 / fh ^ 2 := by
  field_simp

/-- The expressions y = 2/(2 + uu³) for the share of SiO and P/P* = (2 + uu³)/(3·uu) for the relative silicon pressure satisfy 4/(27·y²·(1 − y)) = (P/P*)³. -/
theorem relative_silicon_pressure_cubed_from_sio_share (uu : ℝ) (huu : 0 < uu) (hne : 27 * (2 / (2 + uu ^ 3)) ^ 2 * (1 - 2 / (2 + uu ^ 3)) ≠ 0) :
    4 / (27 * (2 / (2 + uu ^ 3)) ^ 2 * (1 - 2 / (2 + uu ^ 3))) = ((2 + uu ^ 3) / (3 * uu)) ^ 3 := by
  field_simp
  ring

/-- When SiO(OH)₂ with pressure A3·w is added to the total silicon pressure, the logarithmic slope of that total with respect to w at fixed hydrogen pressure is 2 − 3y − y₃. Here y and y₃ are the shares of SiO and SiO(OH)₂ in the three-vapour total. -/
theorem silicon_pressure_log_slope_with_oxyhydroxide (w hh A1 A2 A3 : ℝ) (hw : 0 < w) (hhh : 0 < hh) (hA1 : 0 < A1) (hA2 : 0 < A2)
    (hA3 : 0 < A3) :
    w * deriv (fun w ↦ log (A1 * hh / w + A3 * w + A2 * w ^ 2)) w = 2 - (3 * A1 * hh / w + A3 * w) / (A1 * hh / w + A3 * w + A2 * w ^ 2) := by
  have hder : HasDerivAt (fun w ↦ log (A1 * hh / w + A3 * w + A2 * w ^ 2)) _ w :=
    ((((hasDerivAt_const _ (A1 * hh)).fun_div (hasDerivAt_id' _) (by positivity)).fun_add ((hasDerivAt_id' _).const_mul A3)).fun_add (((hasDerivAt_id' _).fun_pow 2).const_mul A2)).log (by positivity)
  rw [hder.deriv]
  field_simp
  ring

/-- When the sum Ptot of the hydrogen and steam pressures is fixed, the derivative of the total silicon pressure A1·(Ptot − w)/w + A2·w² with respect to w is 2·A2·(w³ − A1·Ptot/(2·A2))/w². -/
theorem silicon_pressure_deriv_at_fixed_hydrogen_plus_steam (w A1 A2 Ptot : ℝ) (hw : 0 < w) (hA1 : 0 < A1) (hA2 : 0 < A2) (hPtot : 0 < Ptot) :
    deriv (fun w ↦ A1 * (Ptot - w) / w + A2 * w ^ 2) w = 2 * A2 * (w ^ 3 - A1 * Ptot / (2 * A2)) / w ^ 2 := by
  have hder : HasDerivAt (fun w ↦ A1 * (Ptot - w) / w + A2 * w ^ 2) _ w :=
    ((((hasDerivAt_id' _).const_sub Ptot).const_mul A1).fun_div (hasDerivAt_id' _) (by positivity)).fun_add (((hasDerivAt_id' _).fun_pow 2).const_mul A2)
  rw [hder.deriv]
  field_simp
  ring

end SilicaLossInWetHydrogenThe
